import Mathlib

/-!
# Kibble–Zurek scaling in a Rydberg chain: critical exponents from defects and heat

A Rydberg atom chain crosses a continuous ordering transition with reduced detuning ε = sgn(t)|t/τ|^r. The gap is E = E₀|ε|^(z·nu) and the correlation length ξ = ξ₀|ε|^(−nu); z and nu are the dynamical and correlation-length exponents, d the dimension. By the Kibble–Zurek premise, ξ freezes at the time t̂ when |dE/dt|/E = E/ħ, leaving a defect density proportional to ξ^(−d). Here T = E₀τ/ħ and logthat = ln(E₀|t̂|/ħ).

The heat after a linear ramp stopping at ε = 0 is modelled as proportional to τ^(−bgen)∫u^(d+z−1)P(u)du, where u is wave number times frozen length and the excitation probability P falls as u^(−2(z+1/nu)) at large u. For d = r = 1, the defect density scales as τ^(−af) and the heat, provided bf < 2, as τ^(−bf). The independent variables a and b are measured values of af and bf.
-/

open Real

namespace KibbleZurekScalingInARydberg

/-- The time given by |t̂/τ| = (r·z·nu/T)^(1/(1 + r·z·nu)) satisfies the freeze-out condition ħ·r·z·nu/|t̂| = E₀|t̂/τ|^(r·z·nu), both relations being taken in logarithmic form. -/
theorem freeze_out_time_solves_log_condition (T r z nu logthat : ℝ) (hT : 0 < T) (hr : 0 < r) (hz : 0 < z) (hnu : 0 < nu)
    (elogthat : logthat = log T + (log (r * z * nu) - log T) / (1 + r * z * nu)) :
    log (r * z * nu) - logthat = r * z * nu * (logthat - log T) := by
  subst elogthat
  field_simp
  ring

/-- At the freeze-out time, ln(ξ/ξ₀) = −nu·r·ln|t̂/τ| equals r·nu/(1 + r·z·nu) times ln T − ln(r·z·nu). -/
theorem log_frozen_correlation_length (T r z nu logthat : ℝ) (hT : 0 < T) (hr : 0 < r) (hz : 0 < z) (hnu : 0 < nu)
    (elogthat : logthat = log T + (log (r * z * nu) - log T) / (1 + r * z * nu)) :
    (-nu) * r * (logthat - log T) = r * nu / (1 + r * z * nu) * (log T - log (r * z * nu)) := by
  subst elogthat
  ring

/-- With bgen = (d + z)·nu/(1 + z·nu), the large-u exponent d + z − 1 − 2(z + 1/nu) of the heat integrand equals (bgen − 2)(z + 1/nu) − 1. -/
theorem heat_integrand_large_u_exponent (z nu d bgen : ℝ) (hz : 0 < z) (hnu : 0 < nu) (hd : 0 < d)
    (ebgen : bgen = (d + z) * nu / (1 + z * nu)) :
    d + z - 1 - 2 * (z + 1 / nu) = (bgen - 2) * (z + 1 / nu) - 1 := by
  subst ebgen
  field_simp
  ring

/-- For a linear ramp in one dimension, the defect exponent af = nu/(1 + z·nu) and the heat exponent bf = (1 + z)·nu/(1 + z·nu) give the dynamical exponent as z = bf/af − 1. -/
theorem dynamical_exponent_from_defect_and_heat_exponents (z nu af bf : ℝ) (hz : 0 < z) (hnu : 0 < nu) (eaf : af = nu / (1 + z * nu))
    (ebf : bf = (1 + z) * nu / (1 + z * nu)) :
    bf / af - 1 = z := by
  subst ebf eaf
  field_simp
  ring

/-- For a linear ramp in one dimension, the defect and heat exponents give the correlation-length exponent as nu = af/(1 + af − bf). -/
theorem correlation_length_exponent_from_defect_and_heat_exponents (z nu af bf : ℝ) (hz : 0 < z) (hnu : 0 < nu) (hne : 1 + af - bf ≠ 0)
    (eaf : af = nu / (1 + z * nu)) (ebf : bf = (1 + z) * nu / (1 + z * nu)) :
    af / (1 + af - bf) = nu := by
  subst ebf eaf
  field_simp
  ring

/-- At fixed b, the inferred dynamical exponent b/a − 1 has derivative −b/a² with respect to the measured defect exponent a. -/
theorem deriv_inferred_z_wrt_defect_exponent (a b : ℝ) (ha : 0 < a) (hb : 0 < b) :
    deriv (fun a ↦ b / a - 1) a = (-b) / a ^ 2 := by
  have hder : HasDerivAt (fun a ↦ b / a - 1) _ a :=
    ((hasDerivAt_const _ b).fun_div (hasDerivAt_id' _) (by positivity)).sub_const 1
  rw [hder.deriv]
  ring

/-- At fixed b, the inferred correlation-length exponent a/(1 + a − b) has derivative (1 − b)/(1 + a − b)² with respect to the measured defect exponent a, where the denominator is nonzero. -/
theorem deriv_inferred_nu_wrt_defect_exponent (a b : ℝ) (ha : 0 < a) (hb : 0 < b) (hne : 1 + a - b ≠ 0) (hne1 : (1 + a - b) ^ 2 ≠ 0) :
    deriv (fun a ↦ a / (1 + a - b)) a = (1 - b) / (1 + a - b) ^ 2 := by
  have hder : HasDerivAt (fun a ↦ a / (1 + a - b)) _ a :=
    (hasDerivAt_id' _).fun_div (((hasDerivAt_id' _).const_add 1).sub_const b) hne
  rw [hder.deriv]
  ring

/-- At fixed a, the inferred correlation-length exponent a/(1 + a − b) has derivative a/(1 + a − b)² with respect to the measured heat exponent b, where the denominator is nonzero. -/
theorem deriv_inferred_nu_wrt_heat_exponent (a b : ℝ) (ha : 0 < a) (hb : 0 < b) (hne : 1 + a - b ≠ 0) (hne1 : (1 + a - b) ^ 2 ≠ 0) :
    deriv (fun b ↦ a / (1 + a - b)) b = a / (1 + a - b) ^ 2 := by
  have hder : HasDerivAt (fun b ↦ a / (1 + a - b)) _ b :=
    (hasDerivAt_const _ a).fun_div ((hasDerivAt_id' _).const_sub (1 + a)) hne
  rw [hder.deriv]
  ring

/-- At fixed b, the defect exponent 2a/(1 + b − a) predicted for a quadratic ramp has derivative 2(1 + b)/(1 + b − a)² with respect to the linear-ramp defect exponent a, where the denominator is nonzero. -/
theorem deriv_quadratic_ramp_exponent_wrt_defect_exponent (a b : ℝ) (ha : 0 < a) (hb : 0 < b) (hne : 1 + b - a ≠ 0) (hne1 : (1 + b - a) ^ 2 ≠ 0) :
    deriv (fun a ↦ 2 * a / (1 + b - a)) a = 2 * (1 + b) / (1 + b - a) ^ 2 := by
  have hder : HasDerivAt (fun a ↦ 2 * a / (1 + b - a)) _ a :=
    ((hasDerivAt_id' _).const_mul 2).fun_div ((hasDerivAt_id' _).const_sub (1 + b)) hne
  rw [hder.deriv]
  ring

/-- At fixed a, the defect exponent 2a/(1 + b − a) predicted for a quadratic ramp has derivative −2a/(1 + b − a)² with respect to the linear-ramp heat exponent b, where the denominator is nonzero. -/
theorem deriv_quadratic_ramp_exponent_wrt_heat_exponent (a b : ℝ) (ha : 0 < a) (hb : 0 < b) (hne : 1 + b - a ≠ 0) (hne1 : (1 + b - a) ^ 2 ≠ 0) :
    deriv (fun b ↦ 2 * a / (1 + b - a)) b = (-2) * a / (1 + b - a) ^ 2 := by
  have hder : HasDerivAt (fun b ↦ 2 * a / (1 + b - a)) _ b :=
    (hasDerivAt_const _ (2 * a)).fun_div (((hasDerivAt_id' _).const_add 1).sub_const a) hne
  rw [hder.deriv]
  ring

end KibbleZurekScalingInARydberg
